import Mathlib

/-!
# Sensitivity of the anisotropy field and rf amplitude to NMR nutation frequencies in a ferromagnetic film

A single-domain ferromagnetic film has an in-plane easy axis with anisotropy field B_A. Its magnetisation follows a transverse in-plane rf field of amplitude B₁ linearly and without lag. With the direct rf field neglected against the hyperfine-enhanced one, and in the rotating-wave approximation, the nuclei nutate at frequency νB₁/(2(B_A + B₀)). Here ν is the zero-field NMR frequency and B₀ a bias field along the magnetisation.

In the theorems, p is the nutation frequency without bias and q that with bias B₀; both are positive, and p ≠ q. Solving for the fields gives q/(p − q) = B_A/B₀ and pq/(p − q) = νB₁/(2B₀), with B₀ and ν taken as error-free. Write k = p/(p − q). The relative sensitivity of a quantity F to x means x·(∂F/∂x)/F, the first-order relative change of F per relative change of x.
-/

open Real

namespace SensitivityOfTheAnisotropyFieldAnd

/-- For F = q/(p − q), the anisotropy field in units of the bias, the relative sensitivity to the unbiased nutation frequency p at fixed q is p·(∂F/∂p)/F = −p/(p − q) = −k. -/
theorem anisotropy_field_relative_sensitivity_to_unbiased_frequency (p q : ℝ) (hp : 0 < p) (hq : 0 < q) (hne : q / (p - q) ≠ 0) (hne1 : p - q ≠ 0) :
    p * deriv (fun p ↦ q / (p - q)) p / (q / (p - q)) = (-p) / (p - q) := by
  have hder : HasDerivAt (fun p ↦ q / (p - q)) _ p :=
    (hasDerivAt_const _ q).fun_div ((hasDerivAt_id' _).sub_const q) hne1
  rw [hder.deriv]
  field_simp
  ring

/-- For F = q/(p − q), the anisotropy field in units of the bias, the relative sensitivity to the biased nutation frequency q at fixed p is q·(∂F/∂q)/F = p/(p − q) = k. -/
theorem anisotropy_field_relative_sensitivity_to_biased_frequency (p q : ℝ) (hp : 0 < p) (hq : 0 < q) (hne : q / (p - q) ≠ 0) (hne1 : p - q ≠ 0) :
    q * deriv (fun q ↦ q / (p - q)) q / (q / (p - q)) = p / (p - q) := by
  have hder : HasDerivAt (fun q ↦ q / (p - q)) _ q :=
    (hasDerivAt_id' _).fun_div ((hasDerivAt_id' _).const_sub p) hne1
  rw [hder.deriv]
  field_simp
  ring

/-- For F = pq/(p − q), the rf amplitude times ν/(2B₀), the relative sensitivity to the unbiased nutation frequency p at fixed q is p·(∂F/∂p)/F = −(p/(p − q) − 1) = −(k − 1). -/
theorem rf_amplitude_relative_sensitivity_to_unbiased_frequency (p q : ℝ) (hp : 0 < p) (hq : 0 < q) (hne : p * q / (p - q) ≠ 0) (hne1 : p - q ≠ 0) :
    p * deriv (fun p ↦ p * q / (p - q)) p / (p * q / (p - q)) = -(p / (p - q) - 1) := by
  have hder : HasDerivAt (fun p ↦ p * q / (p - q)) _ p :=
    ((hasDerivAt_id' _).mul_const q).fun_div ((hasDerivAt_id' _).sub_const q) hne1
  rw [hder.deriv]
  field_simp
  ring

/-- For F = pq/(p − q), the rf amplitude times ν/(2B₀), the relative sensitivity to the biased nutation frequency q at fixed p is q·(∂F/∂q)/F = p/(p − q) = k. -/
theorem rf_amplitude_relative_sensitivity_to_biased_frequency (p q : ℝ) (hp : 0 < p) (hq : 0 < q) (hne : p * q / (p - q) ≠ 0) (hne1 : p - q ≠ 0) :
    q * deriv (fun q ↦ p * q / (p - q)) q / (p * q / (p - q)) = p / (p - q) := by
  have hder : HasDerivAt (fun q ↦ p * q / (p - q)) _ q :=
    ((hasDerivAt_id' _).const_mul p).fun_div ((hasDerivAt_id' _).const_sub p) hne1
  rw [hder.deriv]
  field_simp
  ring

end SensitivityOfTheAnisotropyFieldAnd
